import Mathlib

/-!
# Linear finite element cut by a copper–alumina interface: algebraic identities

Heat flows steadily through a copper–alumina laminate, without sources or interface resistance, from the heated face x=L to a sink at x=0. The flux has magnitude q and points along −x, so Fourier's law gives the temperature slope +q/k, where k is the local conductivity. The weak form uses the bilinear form ∫k·u′v′dx, with boundedness constant MM and coercivity constant cc, both positive.

The interface cuts one linear finite element of length h. A fraction t of its length is copper, of conductivity ka; the fraction 1−t is alumina, of conductivity kb. Their arithmetic mean is k̄ = t·ka + (1−t)·kb. It is taken as given that on this element the Galerkin slope is q/k̄, and that the best constant slope in the unweighted least-squares sense is the mean exact slope, q·(t/ka + (1−t)/kb).
-/

open Real

namespace LinearFiniteElementCutByA

/-- For the step size τ = cc/MM², the squared contraction factor 1 − 2τ·cc + τ²·MM² of the Lax–Milgram iteration equals 1 − cc²/MM². -/
theorem lax_milgram_squared_contraction_factor (cc MM : ℝ) (hcc : 0 < cc) (hMM : 0 < MM) :
    1 - 2 * (cc / MM ^ 2) * cc + (cc / MM ^ 2) ^ 2 * MM ^ 2 = 1 - cc ^ 2 / MM ^ 2 := by
  field_simp
  ring

/-- For unit area and divided by the length h, the series resistance of the cut element, t/ka + (1−t)/kb, minus the resistance 1/k̄ given by the arithmetic mean conductivity equals t(1−t)(ka−kb)²/(ka·kb·k̄). -/
theorem cut_element_resistance_deficit_closed_form (ka kb t : ℝ) (hka : 0 < ka) (hkb : 0 < kb) (ht : 0 < t)
    (hne : t * ka + (1 - t) * kb ≠ 0) (hne1 : ka * kb * (t * ka + (1 - t) * kb) ≠ 0) :
    t / ka + (1 - t) / kb - 1 / (t * ka + (1 - t) * kb) = t * (1 - t) * (ka - kb) ^ 2 / (ka * kb * (t * ka + (1 - t) * kb)) := by
  field_simp
  ring

/-- With slopes divided by q, the mean squared deviation of the Galerkin slope 1/k̄ from the exact slopes 1/ka and 1/kb over the cut element equals that of the best constant slope t/ka + (1−t)/kb, multiplied by (t·ka² + (1−t)·kb²)/k̄². -/
theorem galerkin_squared_slope_error_eq_factor_mul_best (ka kb t : ℝ) (hka : 0 < ka) (hkb : 0 < kb) (ht : 0 < t)
    (hne : t * ka + (1 - t) * kb ≠ 0) (hne1 : (t * ka + (1 - t) * kb) ^ 2 ≠ 0) :
    t * (1 / ka - 1 / (t * ka + (1 - t) * kb)) ^ 2 + (1 - t) * (1 / kb - 1 / (t * ka + (1 - t) * kb)) ^ 2 = (t * (1 / ka - t / ka - (1 - t) / kb) ^ 2 + (1 - t) * (1 / kb - t / ka - (1 - t) / kb) ^ 2) * (t * ka ^ 2 + (1 - t) * kb ^ 2) / (t * ka + (1 - t) * kb) ^ 2 := by
  field_simp
  ring

end LinearFiniteElementCutByA
